import Mathlib

/-!
# Ambipolar spreading of an ion track in a doped semiconductor

An ion track in a uniform n-type semiconductor spreads radially. The plasma is neutral, donors are fully ionised, equilibrium holes are neglected, and there is no recombination or applied field. Nx is the donor density and d the excess pair density, so the electron density is Nx + d and the hole density d. un and up are the electron and hole mobilities, VT = kT/q, and the diffusivities are Dn = un·VT and Dp = up·VT. G = −∂d/∂r is the pair density gradient toward the axis; the internal field Ef and the fluxes are also counted positive toward the axis.

e1 = (Dn − Dp)/(Dn + Dp), and D1 = 2DnDp/(Dn + Dp) is the high-density ambipolar diffusivity. For a Gaussian track with constant D1, Np is the number of pairs per length, b1 the initial 1/e radius and w2 the squared 1/e radius at time t. In p-type material, kk is the acceptor density divided by the total carrier density.
-/

open Real

namespace AmbipolarSpreadingOfAnIonTrack

/-- With the internal field Ef, holes and electrons have equal radial fluxes. -/
theorem hole_flux_eq_electron_flux (un up VT d G Nx Ef : ℝ) (hun : 0 < un) (hup : 0 < up) (hVT : 0 < VT) (hd : 0 < d)
    (hG : 0 < G) (hNx : 0 < Nx) (eEf : Ef = VT * (up - un) * G / (un * (Nx + d) + up * d)) :
    up * d * Ef - up * VT * G = (-un) * (Nx + d) * Ef - un * VT * G := by
  subst eEf
  field_simp
  ring

/-- In n-type material, the derivative of the ambipolar diffusivity relative to D1, taken with respect to the asymmetry e1 at e1 = 0, is −Nx/(Nx + 2d). -/
theorem deriv_relative_diffusivity_n_type (d Nx : ℝ) (hd : 0 < d) (hNx : 0 < Nx) (hne : 1 + 0 * Nx / (Nx + 2 * d) ≠ 0) :
    deriv (fun e1 ↦ 1 / (1 + e1 * Nx / (Nx + 2 * d))) 0 = (-Nx) / (Nx + 2 * d) := by
  have hder : HasDerivAt (fun e1 ↦ 1 / (1 + e1 * Nx / (Nx + 2 * d))) _ 0 :=
    (hasDerivAt_const _ 1).fun_div ((((hasDerivAt_id' _).mul_const Nx).div_const (Nx + 2 * d)).const_add 1) (by positivity)
  rw [hder.deriv]
  ring

/-- The donor density divided by the total carrier density equals Nx/2 times the derivative of ln(1 + 2d/Nx) with respect to the pair density d. -/
theorem donor_fraction_eq_log_deriv (d Nx : ℝ) (hd : 0 < d) (hNx : 0 < Nx) :
    Nx / 2 * deriv (fun d ↦ log (1 + 2 * d / Nx)) d = Nx / (Nx + 2 * d) := by
  have hder : HasDerivAt (fun d ↦ log (1 + 2 * d / Nx)) _ d :=
    ((((hasDerivAt_id' _).const_mul 2).div_const Nx).const_add 1).log (by positivity)
  rw [hder.deriv]
  field_simp

/-- The pair density on the axis of the Gaussian track has the time derivative −4π·D1/Np times the square of that density. -/
theorem deriv_axial_density_eq_neg_const_mul_sq (t b1 D1 Np w2 : ℝ) (ht : 0 < t) (hb1 : 0 < b1) (hD1 : 0 < D1) (hNp : 0 < Np)
    (ew2 : w2 = b1 ^ 2 + 4 * D1 * t) :
    deriv (fun t ↦ Np / (π * (b1 ^ 2 + 4 * D1 * t))) t = (-4) * π * D1 / Np * (Np / (π * w2)) ^ 2 := by
  subst ew2
  have hder : HasDerivAt (fun t ↦ Np / (π * (b1 ^ 2 + 4 * D1 * t))) _ t :=
    (hasDerivAt_const _ Np).fun_div ((((hasDerivAt_id' _).const_mul (4 * D1)).const_add (b1 ^ 2)).const_mul π) (by positivity)
  rw [hder.deriv]
  field_simp
  ring

/-- In p-type material, the derivative of the ambipolar diffusivity relative to D1, taken with respect to the asymmetry e1 at e1 = 0, is kk. -/
theorem deriv_relative_diffusivity_p_type (kk : ℝ) (hkk : 0 < kk) (hne : 1 - 0 * kk ≠ 0) :
    deriv (fun e1 ↦ 1 / (1 - e1 * kk)) 0 = kk := by
  have hder : HasDerivAt (fun e1 ↦ 1 / (1 - e1 * kk)) _ 0 :=
    (hasDerivAt_const _ 1).fun_div (((hasDerivAt_id' _).mul_const kk).const_sub 1) (by positivity)
  rw [hder.deriv]
  ring

end AmbipolarSpreadingOfAnIonTrack
